import Mathlib

/-!
# Maximum spreading of a drop on a wall: disc geometry, spreading time and viscous layer

An incompressible drop (diameter d, speed v, density rh, viscosity vis, surface tension sg) hits a wall and flattens, with advancing contact angle th, into a thin disc of diameter dm = x·d and thickness h = 2d/(3x²); x is the spreading ratio. The Weber and Reynolds numbers are w = rh·v²·d/sg and q = rh·v·d/vis; the energy unit is E* = π·sg·d²/12. The spreading film, of constant thickness h, is assumed fed at speed v through a neck of diameter d/2; t is time since impact. The outer flow is modelled by u_r = bb·r, u_z = −2·bb·z, with strain rate bb, distance r from the axis and height z. The viscous layer has thickness δ = 2d/√q (prefactor assumed). The model's energy balance, omitting the rim, gives x² = (w + 12)/(3(1 − cos th) + 4w/√q), taken as given here.
-/

open Real

namespace MaximumSpreadingOfADropOn

/-- The surface energy sg·π·dm·h of the disc's cylindrical rim equals (8/x)·E*. -/
theorem rim_surface_energy (d sg x : ℝ) (hd : 0 < d) (hsg : 0 < sg) (hx : 0 < x) :
    sg * π * (x * d) * 2 * d / (3 * x ^ 2) = 8 / x * π * sg * d ^ 2 / 12 := by
  field_simp
  ring

/-- The area of the rim is the fraction 8/(3x³) of the area of the disc's top face. -/
theorem rim_to_top_face_area_ratio (d x : ℝ) (hd : 0 < d) (hx : 0 < x) :
    π * (x * d) * (2 * d / (3 * x ^ 2)) / (π * (x * d) ^ 2 / 4) = 8 / (3 * x ^ 3) := by
  field_simp
  ring

/-- A film of diameter D(t) = dm·√(3vt/(8d)) and thickness 2d³/(3dm²) gains volume at a rate equal to the flow at speed v through a circular neck of diameter d/2. -/
theorem film_volume_rate_eq_neck_flow (d v dm t : ℝ) (hd : 0 < d) (hv : 0 < v) (hdm : 0 < dm) (ht : 0 < t) :
    deriv (fun t ↦ π / 4 * (dm * √(3 * v * t / (8 * d))) ^ 2 * 2 * d ^ 3 / (3 * dm ^ 2)) t = π * (d / 2) ^ 2 / 4 * v := by
  have hder : HasDerivAt (fun t ↦ π / 4 * (dm * √(3 * v * t / (8 * d))) ^ 2 * 2 * d ^ 3 / (3 * dm ^ 2)) _ t :=
    (((((((((hasDerivAt_id' _).const_mul (3 * v)).div_const (8 * d)).sqrt (by positivity)).const_mul dm).fun_pow 2).const_mul (π / 4)).mul_const 2).mul_const (d ^ 3)).div_const (3 * dm ^ 2)
  rw [hder.deriv]
  field_simp
  ring

/-- At the time t = 8d/(3v), the film diameter D(t) = dm·√(3vt/(8d)) equals dm. -/
theorem film_diameter_at_spreading_time (d v dm : ℝ) (hd : 0 < d) (hv : 0 < v) (hdm : 0 < dm) :
    dm * √(3 * v * (8 * d / (3 * v)) / (8 * d)) = dm := by
  field_simp
  ring

/-- The stagnation flow u_r = bb·r, u_z = −2·bb·z satisfies the axisymmetric continuity equation of an incompressible liquid, (1/r)·∂(r·u_r)/∂r = −∂u_z/∂z. -/
theorem stagnation_flow_satisfies_continuity (z r bb : ℝ) (hz : 0 < z) (hr : 0 < r) (hbb : 0 < bb) :
    deriv (fun r ↦ r * bb * r) r / r = -deriv (fun z ↦ (-2) * bb * z) z := by
  have hder1 : HasDerivAt (fun r ↦ r * bb * r) _ r :=
    ((hasDerivAt_id' _).mul_const bb).fun_mul (hasDerivAt_id' _)
  have hder2 : HasDerivAt (fun z ↦ (-2) * bb * z) _ z :=
    (hasDerivAt_id' _).const_mul ((-2) * bb)
  rw [hder1.deriv, hder2.deriv]
  field_simp
  ring

/-- The model's expression for the viscous loss, (π/3)·rh·v²·d·dm²/√q, equals (4w/√q)·x²·E*, with the Weber number w and the Reynolds number q written out. -/
theorem viscous_loss_in_energy_units (d v rh sg vis x : ℝ) (hd : 0 < d) (hv : 0 < v) (hrh : 0 < rh) (hsg : 0 < sg)
    (hvis : 0 < vis) (hx : 0 < x) :
    π / 3 * rh * v ^ 2 * d * (x * d) ^ 2 / √(rh * v * d / vis) = 4 * (rh * v ^ 2 * d / sg) / √(rh * v * d / vis) * x ^ 2 * π * sg * d ^ 2 / 12 := by
  field_simp
  ring

/-- With x² taken from the energy balance, the ratio δ/h of the viscous layer's thickness to the disc's thickness equals (3w + 36)/(4w + 3(1 − cos th)·√q). -/
theorem viscous_layer_to_disc_thickness_ratio (d w q th : ℝ) (hd : 0 < d) (hw : 0 < w) (hq : 0 < q) (hth : 0 < th)
    (hne : 2 * d / (3 * (w + 12) / (3 * (1 - cos th) + 4 * w / √q)) ≠ 0)
    (hne1 : 3 * (w + 12) / (3 * (1 - cos th) + 4 * w / √q) ≠ 0)
    (hne2 : 3 * (1 - cos th) + 4 * w / √q ≠ 0) (hne3 : 4 * w + 3 * (1 - cos th) * √q ≠ 0) :
    2 * d / √q / (2 * d / (3 * (w + 12) / (3 * (1 - cos th) + 4 * w / √q))) = (3 * w + 36) / (4 * w + 3 * (1 - cos th) * √q) := by
  field_simp
  ring

/-- One minus the thickness ratio δ/h = (3w + 36)/(4w + 3(1 − cos th)·√q) equals w + 3(1 − cos th)·√q − 36 divided by the same denominator. -/
theorem one_minus_thickness_ratio (w q th : ℝ) (hw : 0 < w) (hq : 0 < q) (hth : 0 < th)
    (hne : 4 * w + 3 * (1 - cos th) * √q ≠ 0) :
    1 - (3 * w + 36) / (4 * w + 3 * (1 - cos th) * √q) = (w + 3 * (1 - cos th) * √q - 36) / (4 * w + 3 * (1 - cos th) * √q) := by
  grind

end MaximumSpreadingOfADropOn
